import Mathlib

/-!
# Density-of-states capacitance of a two-dimensional subband and its effect on the gate capacitance

Electrons in a thin gated channel, such as monolayer MoS₂, occupy one parabolic two-dimensional subband with bottom E₁ and twofold spin degeneracy. They are in equilibrium at temperature T with Fermi level E_F.

Here g is the valley degeneracy, m the density-of-states mass of one valley, hb the reduced Planck constant ħ, and w = E − E₁ the energy above the subband bottom. A circle of radius k, with k² = 2mw/ħ², holds 2gπk²/(2π)² states per area.

With density of states D and reduced Fermi level y = (E_F − E₁)/(k_BT), the electron density is n = D·k_BT·ln(1 + exp(y)). The density-of-states capacitance is C_dos = q²·∂n/∂(E_F − E₁) at constant T, with q the elementary charge.

The oxide capacitance a = C_ox and b = C_dos, both per area, are taken in series, giving the gate capacitance C_G = ab/(a + b).
-/

open Real

namespace DensityOfStatesCapacitanceOfA

/-- The derivative of the number of states per area with respect to the energy w above the subband bottom is gm/(πħ²), independent of w. -/
theorem parabolic_subband_density_of_states_constant (g m hb w : ℝ) (hg : 0 < g) (hm : 0 < m) (hhb : 0 < hb) (hw : 0 < w) :
    deriv (fun w ↦ 2 * g * π * (2 * m * w / hb ^ 2) / (2 * π) ^ 2) w = g * m / (π * hb ^ 2) := by
  have hder : HasDerivAt (fun w ↦ 2 * g * π * (2 * m * w / hb ^ 2) / (2 * π) ^ 2) _ w :=
    ((((hasDerivAt_id' _).const_mul (2 * m)).div_const (hb ^ 2)).const_mul (2 * g * π)).div_const ((2 * π) ^ 2)
  rw [hder.deriv]
  field_simp

/-- The derivative of the reduced density ln(1 + exp(y)) with respect to the reduced Fermi level y is 1/(1 + exp(−y)), the Fermi function at the subband bottom. -/
theorem deriv_reduced_density_eq_fermi_function (y : ℝ) :
    deriv (fun y ↦ log (1 + exp y)) y = 1 / (1 + exp (-y)) := by
  have hder : HasDerivAt (fun y ↦ log (1 + exp y)) _ y :=
    ((hasDerivAt_id' _).exp.const_add 1).log (by positivity)
  rw [hder.deriv]
  simp only [Real.exp_add, Real.exp_sub, Real.exp_neg]
  field_simp
  ring

/-- For positive capacitances in series and fixed oxide capacitance, the logarithmic sensitivity C_dos·d(ln C_G)/dC_dos of the gate capacitance equals C_ox/(C_ox + C_dos). -/
theorem log_sensitivity_of_gate_capacitance_to_dos_capacitance (a b : ℝ) (ha : 0 < a) (hb : 0 < b) :
    b * deriv (fun b ↦ log (a * b / (a + b))) b = a / (a + b) := by
  have hder : HasDerivAt (fun b ↦ log (a * b / (a + b))) _ b :=
    (((hasDerivAt_id' _).const_mul a).fun_div ((hasDerivAt_id' _).const_add a) (by positivity)).log (by positivity)
  rw [hder.deriv]
  field_simp
  ring

end DensityOfStatesCapacitanceOfA
